import Mathlib

/-!
# Graphene sheet between two dielectrics: field jump and quantum capacitance

A graphene sheet lies in the plane z = 0 between two dielectric half-spaces, with relative dielectric constants k1 above (z > 0) and k2 below (z < 0). A static sinusoidal sheet charge of wavevector w produces a potential that decays as exp(−w|z|) on both sides, where z is the position perpendicular to the sheet.

The carriers are in equilibrium in linear bands E = ±ħvk, without disorder broadening or interaction corrections. Here x = μ/(k_B T) is the chemical potential μ, measured from the Dirac point, divided by the thermal energy. The quantum capacitance per area is e²g k_B T/(πħ²v²) times log(2 cosh(x/2)), with g the spin and valley degeneracy, v the band velocity and T the electron temperature.
-/

open Real

namespace GrapheneSheetBetweenTwoDielectricsField

/-- For a potential with unit amplitude at the sheet that decays as exp(−w|z|) on both sides, the displacement field divided by ε₀ jumps by (k1 + k2)w from below the sheet to above it. -/
theorem displacement_jump_across_sheet (w k1 k2 : ℝ) (hw : 0 < w) (hk1 : 0 < k1) (hk2 : 0 < k2) :
    k2 * deriv (fun z ↦ exp (w * z)) 0 - k1 * deriv (fun z ↦ exp ((-w) * z)) 0 = (k1 + k2) * w := by
  have hder1 : HasDerivAt (fun z ↦ exp (w * z)) _ 0 :=
    ((hasDerivAt_id' _).const_mul w).exp
  have hder2 : HasDerivAt (fun z ↦ exp ((-w) * z)) _ 0 :=
    ((hasDerivAt_id' _).const_mul (-w)).exp
  rw [hder1.deriv, hder2.deriv]
  simp
  ring

/-- For x > 0, the derivative of the reduced quantum capacitance log(2 cosh(x/2)) with respect to x is tanh(x/2)/2. -/
theorem deriv_reduced_quantum_capacitance (x : ℝ) (hx : 0 < x) :
    deriv (fun x ↦ log (2 * cosh (x / 2))) x = tanh (x / 2) / 2 := by
  have hder : HasDerivAt (fun x ↦ log (2 * cosh (x / 2))) _ x :=
    (((hasDerivAt_id' _).div_const 2).cosh.const_mul 2).log (by positivity)
  rw [hder.deriv]
  rw [Real.tanh_eq_sinh_div_cosh]
  field_simp

end GrapheneSheetBetweenTwoDielectricsField
